import Mathlib

/-!
# Coverage and loss of O atoms at a single wall site

A silica wall is modelled by one chemisorption site, either empty or holding one O atom. Gas atoms strike it one at a time. An atom sticks to the empty site with probability u. At the occupied site it abstracts the bound atom with probability w, and O₂ leaves at once (Eley–Rideal step). Otherwise it returns to the gas. The bound atom neither desorbs nor hops, and u and w are constant.

The coverage is the probability that the site is occupied; its steady value is u/(u + w). In the one-impact balance, q is the coverage before the impact; in the time-dependent coverage, q is the initial coverage. For Poisson arrivals, x is dimensionless time: atom flux × capture area × time, the mean number of impacts so far. The theorems take u, w, q and x positive.
-/

open Real

namespace CoverageAndLossOfOAtoms

/-- The probability u(1 − q) + wq that an incident atom is lost by sticking or abstraction equals the loss into molecules, 2wq, plus the change in coverage from q to u(1 − q) + (1 − w)q in that impact. -/
theorem loss_probability_eq_loss_into_molecules_plus_coverage_gain (u w q : ℝ) (hu : 0 < u) (hw : 0 < w) (hq : 0 < q) :
    u * (1 - q) + w * q = 2 * w * q + (u * (1 - q) + (1 - w) * q - q) := by
  ring

/-- At the steady coverage u/(u + w), the probabilities of loss by sticking and by abstraction add up to 2uw/(u + w). -/
theorem loss_probability_at_steady_coverage (u w : ℝ) (hu : 0 < u) (hw : 0 < w) :
    u * (1 - u / (u + w)) + w * (u / (u + w)) = 2 * u * w / (u + w) := by
  field_simp
  ring

/-- The coverage θ(x) = u/(u + w) + (q − u/(u + w))·exp(−(u + w)x) satisfies the rate equation dθ/dx = u − (u + w)θ in the dimensionless time x. -/
theorem exponential_coverage_satisfies_rate_equation (u w q x : ℝ) (hu : 0 < u) (hw : 0 < w) (hq : 0 < q) (hx : 0 < x) :
    deriv (fun x ↦ u / (u + w) + (q - u / (u + w)) * exp ((-(u + w)) * x)) x = u - (u + w) * (u / (u + w) + (q - u / (u + w)) * exp ((-(u + w)) * x)) := by
  have hder : HasDerivAt (fun x ↦ u / (u + w) + (q - u / (u + w)) * exp ((-(u + w)) * x)) _ x :=
    (((hasDerivAt_id' _).const_mul (-(u + w))).exp.const_mul (q - u / (u + w))).const_add (u / (u + w))
  rw [hder.deriv]
  field_simp
  ring

end CoverageAndLossOfOAtoms
